import Mathlib

/-!
# Two-qubit Hamiltonian coefficients and determinant energies for Li₂ in a σg, σu active space

Li₂ is modelled with clamped nuclei, a frozen core and two electrons in real orbitals g (σg) and u (σu). Here sc is the core energy including nuclear repulsion; shg, shu are one-electron energies including the core fields; sJg = (gg|gg), sJu = (uu|uu), sJ = (gg|uu) are Coulomb integrals; sK = (gu|gu) is the exchange integral.

In the four-qubit Jordan–Wigner Hamiltonian (modes 0–3: g↑, u↑, g↓, u↓), scI multiplies the identity, szg multiplies Z₀ + Z₂, and szu multiplies Z₁ + Z₃. Parity encoding with one electron of each spin leaves the two-qubit Hamiltonian sd0 + sd1·(Z₀ − Z₂) + sd2·Z₀Z₂ + sK·X₀X₂.

sEg, sEu, sEo are the diagonal energies of the determinants g↑g↓, u↑u↓, and either g↑u↓ or u↑g↓, respectively. The expressions for coefficients and energies in terms of the integrals are taken as hypotheses.
-/

open Real

namespace TwoQubitHamiltonianCoefficientsAndDeterminant

/-- The constant term of the two-qubit Hamiltonian equals the Jordan–Wigner identity coefficient minus half the difference between the g–u Coulomb and exchange integrals. -/
theorem two_qubit_constant_from_jordan_wigner_constant (sc shg shu sJg sJu sJ sK scI sd0 : ℝ)
    (escI : scI = sc + shg + shu + (sJg + sJu) / 4 + sJ - sK / 2)
    (esd0 : sd0 = sc + shg + shu + (sJg + sJu) / 4 + sJ / 2) :
    sd0 = scI - (sJ - sK) / 2 := by
  subst esd0 escI
  ring

/-- The coefficient of Z₀ − Z₂ in the two-qubit Hamiltonian equals the Jordan–Wigner single-Z coefficient of the g modes minus that of the u modes. -/
theorem two_qubit_z_coefficient_eq_jordan_wigner_difference (shg shu sJg sJu sJ sK sd1 szg szu : ℝ) (esd1 : sd1 = (shu - shg) / 2 + (sJu - sJg) / 4)
    (eszg : szg = (-shg) / 2 - (sJg + 2 * sJ - sK) / 4)
    (eszu : szu = (-shu) / 2 - (sJu + 2 * sJ - sK) / 4) :
    sd1 = szg - szu := by
  subst eszu eszg esd1
  ring

/-- The combination sd0 − 2·sd1 − sd2, the two-qubit diagonal element at Z₀ = −1 and Z₂ = +1, equals the diagonal energy of the determinant g↑g↓. -/
theorem two_qubit_diagonal_eq_doubly_occupied_g_energy (sc shg shu sJg sJu sJ sEg sd0 sd1 sd2 : ℝ) (esEg : sEg = sc + 2 * shg + sJg)
    (esd0 : sd0 = sc + shg + shu + (sJg + sJu) / 4 + sJ / 2)
    (esd1 : sd1 = (shu - shg) / 2 + (sJu - sJg) / 4) (esd2 : sd2 = sJ / 2 - (sJg + sJu) / 4) :
    sd0 - 2 * sd1 - sd2 = sEg := by
  subst esd2 esd1 esd0 esEg
  ring

/-- The combination sd0 + 2·sd1 − sd2, the two-qubit diagonal element at Z₀ = +1 and Z₂ = −1, equals the diagonal energy of the determinant u↑u↓. -/
theorem two_qubit_diagonal_eq_doubly_occupied_u_energy (sc shg shu sJg sJu sJ sEu sd0 sd1 sd2 : ℝ) (esEu : sEu = sc + 2 * shu + sJu)
    (esd0 : sd0 = sc + shg + shu + (sJg + sJu) / 4 + sJ / 2)
    (esd1 : sd1 = (shu - shg) / 2 + (sJu - sJg) / 4) (esd2 : sd2 = sJ / 2 - (sJg + sJu) / 4) :
    sd0 + 2 * sd1 - sd2 = sEu := by
  subst esd2 esd1 esd0 esEu
  ring

/-- The combination sd0 + sd2, the two-qubit diagonal element when Z₀ and Z₂ have equal values, equals the diagonal energy of the open-shell determinants g↑u↓ and u↑g↓. -/
theorem two_qubit_diagonal_eq_open_shell_energy (sc shg shu sJg sJu sJ sEo sd0 sd2 : ℝ) (esEo : sEo = sc + shg + shu + sJ)
    (esd0 : sd0 = sc + shg + shu + (sJg + sJu) / 4 + sJ / 2)
    (esd2 : sd2 = sJ / 2 - (sJg + sJu) / 4) :
    sd0 + sd2 = sEo := by
  subst esd2 esd0 esEo
  ring

end TwoQubitHamiltonianCoefficientsAndDeterminant
